import Mathlib

/-!
# Corner weights of the linear tetrahedron method as energy derivatives

In the linear tetrahedron method at zero temperature, a band is interpolated linearly between corner energies e1 ≤ e2 ≤ e3 ≤ e4. EF is the Fermi energy and f the tetrahedron's volume divided by the Brillouin zone's. A corner's weight is the zone-normalised integral of its barycentric coordinate over the occupied region; G is the corresponding integral of the energy minus EF.

Define
A1 = (f/4)(EF − e1)³/((e2 − e1)(e3 − e1)(e4 − e1)),
D1 = (f/4)(e4 − EF)³/((e4 − e1)(e4 − e2)(e4 − e3)).

These expressions are taken as given:
lowest branch (e1 < EF < e2): G = −A1(EF − e1), with corner-1 weight w1low;
highest branch (e3 < EF < e4): G = f((e1 + e2 + e3 + e4)/4 − EF) − D1(e4 − EF), with corner-4 weight w4top.

Derivatives hold EF, f and the other corner energies fixed. The theorems assume positive e1, e2, e3, e4, EF, f and nonzero denominators.
-/

open Real

namespace CornerWeightsOfTheLinearTetrahedron

/-- The derivative of the lowest-branch expression for G with respect to e1 equals the weight of corner 1, w1low = A1[4 − (EF − e1)(1/(e2 − e1) + 1/(e3 − e1) + 1/(e4 − e1))]. -/
theorem lowest_branch_energy_deriv_e1_eq_weight (e1 e2 e3 e4 EF f A1 w1low : ℝ) (he1 : 0 < e1) (he2 : 0 < e2) (he3 : 0 < e3)
    (he4 : 0 < e4) (hEF : 0 < EF) (hf : 0 < f) (hne : (e2 - e1) * (e3 - e1) * (e4 - e1) ≠ 0)
    (hne1 : e2 - e1 ≠ 0) (hne2 : e3 - e1 ≠ 0) (hne3 : e4 - e1 ≠ 0)
    (eA1 : A1 = f / 4 * (EF - e1) ^ 3 / ((e2 - e1) * (e3 - e1) * (e4 - e1)))
    (ew1low : w1low = A1 * (4 - (EF - e1) * (1 / (e2 - e1) + 1 / (e3 - e1) + 1 / (e4 - e1)))) :
    deriv (fun e1 ↦ (-(f / 4 * (EF - e1) ^ 3 / ((e2 - e1) * (e3 - e1) * (e4 - e1)))) * (EF - e1)) e1 = w1low := by
  subst ew1low eA1
  have hder : HasDerivAt (fun e1 ↦ (-(f / 4 * (EF - e1) ^ 3 / ((e2 - e1) * (e3 - e1) * (e4 - e1)))) * (EF - e1)) _ e1 :=
    (((((hasDerivAt_id' _).const_sub EF).fun_pow 3).const_mul (f / 4)).fun_div ((((hasDerivAt_id' _).const_sub e2).fun_mul ((hasDerivAt_id' _).const_sub e3)).fun_mul ((hasDerivAt_id' _).const_sub e4)) hne).fun_neg.fun_mul ((hasDerivAt_id' _).const_sub EF)
  rw [hder.deriv]
  field_simp
  ring

/-- The derivative of the lowest-branch expression for G with respect to e3 equals A1(EF − e1)/(e3 − e1), the weight of corner 3. -/
theorem lowest_branch_energy_deriv_e3_eq_weight (e1 e2 e3 e4 EF f A1 : ℝ) (he1 : 0 < e1) (he2 : 0 < e2) (he3 : 0 < e3) (he4 : 0 < e4)
    (hEF : 0 < EF) (hf : 0 < f) (hne : (e2 - e1) * (e3 - e1) * (e4 - e1) ≠ 0)
    (hne1 : e3 - e1 ≠ 0)
    (eA1 : A1 = f / 4 * (EF - e1) ^ 3 / ((e2 - e1) * (e3 - e1) * (e4 - e1))) :
    deriv (fun e3 ↦ (-(f / 4 * (EF - e1) ^ 3 / ((e2 - e1) * (e3 - e1) * (e4 - e1)))) * (EF - e1)) e3 = A1 * (EF - e1) / (e3 - e1) := by
  subst eA1
  have hder : HasDerivAt (fun e3 ↦ (-(f / 4 * (EF - e1) ^ 3 / ((e2 - e1) * (e3 - e1) * (e4 - e1)))) * (EF - e1)) _ e3 :=
    ((hasDerivAt_const _ (f / 4 * (EF - e1) ^ 3)).fun_div ((((hasDerivAt_id' _).sub_const e1).const_mul (e2 - e1)).mul_const (e4 - e1)) hne).fun_neg.mul_const (EF - e1)
  rw [hder.deriv]
  field_simp
  ring

/-- The derivative of the highest-branch expression for G with respect to e2 equals f/4 − D1(e4 − EF)/(e4 − e2), the weight of corner 2. -/
theorem highest_branch_energy_deriv_e2_eq_weight (e1 e2 e3 e4 EF f D1 : ℝ) (he1 : 0 < e1) (he2 : 0 < e2) (he3 : 0 < e3) (he4 : 0 < e4)
    (hEF : 0 < EF) (hf : 0 < f) (hne : (e4 - e1) * (e4 - e2) * (e4 - e3) ≠ 0)
    (hne1 : e4 - e2 ≠ 0)
    (eD1 : D1 = f / 4 * (e4 - EF) ^ 3 / ((e4 - e1) * (e4 - e2) * (e4 - e3))) :
    deriv (fun e2 ↦ f * ((e1 + e2 + e3 + e4) / 4 - EF) - f / 4 * (e4 - EF) ^ 3 / ((e4 - e1) * (e4 - e2) * (e4 - e3)) * (e4 - EF)) e2 = f / 4 - D1 * (e4 - EF) / (e4 - e2) := by
  subst eD1
  have hder : HasDerivAt (fun e2 ↦ f * ((e1 + e2 + e3 + e4) / 4 - EF) - f / 4 * (e4 - EF) ^ 3 / ((e4 - e1) * (e4 - e2) * (e4 - e3)) * (e4 - EF)) _ e2 :=
    (((((((hasDerivAt_id' _).const_add e1).add_const e3).add_const e4).div_const 4).sub_const EF).const_mul f).fun_sub (((hasDerivAt_const _ (f / 4 * (e4 - EF) ^ 3)).fun_div ((((hasDerivAt_id' _).const_sub e4).const_mul (e4 - e1)).mul_const (e4 - e3)) hne).mul_const (e4 - EF))
  rw [hder.deriv]
  field_simp
  ring

/-- The derivative of the highest-branch expression for G with respect to e4 equals the weight of corner 4, w4top = f/4 − D1[4 − (e4 − EF)(1/(e4 − e1) + 1/(e4 − e2) + 1/(e4 − e3))]. -/
theorem highest_branch_energy_deriv_e4_eq_weight (e1 e2 e3 e4 EF f D1 w4top : ℝ) (he1 : 0 < e1) (he2 : 0 < e2) (he3 : 0 < e3)
    (he4 : 0 < e4) (hEF : 0 < EF) (hf : 0 < f) (hne : (e4 - e1) * (e4 - e2) * (e4 - e3) ≠ 0)
    (hne1 : e4 - e1 ≠ 0) (hne2 : e4 - e2 ≠ 0) (hne3 : e4 - e3 ≠ 0)
    (eD1 : D1 = f / 4 * (e4 - EF) ^ 3 / ((e4 - e1) * (e4 - e2) * (e4 - e3)))
    (ew4top : w4top = f / 4 - D1 * (4 - (e4 - EF) * (1 / (e4 - e1) + 1 / (e4 - e2) + 1 / (e4 - e3)))) :
    deriv (fun e4 ↦ f * ((e1 + e2 + e3 + e4) / 4 - EF) - f / 4 * (e4 - EF) ^ 3 / ((e4 - e1) * (e4 - e2) * (e4 - e3)) * (e4 - EF)) e4 = w4top := by
  subst ew4top eD1
  have hder : HasDerivAt (fun e4 ↦ f * ((e1 + e2 + e3 + e4) / 4 - EF) - f / 4 * (e4 - EF) ^ 3 / ((e4 - e1) * (e4 - e2) * (e4 - e3)) * (e4 - EF)) _ e4 :=
    (((((hasDerivAt_id' _).const_add (e1 + e2 + e3)).div_const 4).sub_const EF).const_mul f).fun_sub ((((((hasDerivAt_id' _).sub_const EF).fun_pow 3).const_mul (f / 4)).fun_div ((((hasDerivAt_id' _).sub_const e1).fun_mul ((hasDerivAt_id' _).sub_const e2)).fun_mul ((hasDerivAt_id' _).sub_const e3)) hne).fun_mul ((hasDerivAt_id' _).sub_const EF))
  rw [hder.deriv]
  field_simp
  ring

end CornerWeightsOfTheLinearTetrahedron
